import Mathlib

/-!
# Grazing incidence on a solid: boundary matching and the penetration-depth floor with a bound resonance

An s-polarised plane wave in vacuum meets the flat surface of a homogeneous, non-magnetic solid. qq and KK are the normal wavenumbers in vacuum and in the solid, here both real and positive; r and t are the reflected and transmitted amplitudes for unit incident amplitude.

The electrons (density n_e, plasma frequency ω_p) move without friction. A fraction gg is bound with resonance angular frequency w0; the rest are free. At angular frequency w the permittivity is ε = 1 − ω_p²[(1 − gg)/w² + gg/(w² − w0²)], and the effective density n_eff is defined by ε = 1 − (ω_p²/w²)·n_eff/n_e. For n_eff > 0, the depth at which the intensity falls to 1/e tends, at small grazing angle, to the floor Λ_min = Λ₀√(n_e/n_eff), where Λ₀ = c/(2ω_p). The variable tt is w0²/w², so Λ_min/Λ₀ = √((1 − tt)/(1 − (1 − gg)·tt)).
-/

open Real

namespace GrazingIncidenceOnASolidBoundary

/-- For real positive normal wavenumbers, the amplitudes r = (qq − KK)/(qq + KK) and t = 2qq/(qq + KK) satisfy 1 + r = t, the continuity of the field at the surface. -/
theorem fresnel_amplitudes_satisfy_field_continuity (qq KK : ℝ) (hqq : 0 < qq) (hKK : 0 < KK) :
    1 + (qq - KK) / (qq + KK) = 2 * qq / (qq + KK) := by
  field_simp
  ring

/-- For real positive normal wavenumbers, the amplitudes r = (qq − KK)/(qq + KK) and t = 2qq/(qq + KK) satisfy qq·(1 − r) = KK·t, the continuity of the field's normal derivative at the surface. -/
theorem fresnel_amplitudes_satisfy_derivative_continuity (qq KK : ℝ) (hqq : 0 < qq) (hKK : 0 < KK) :
    qq * (1 - (qq - KK) / (qq + KK)) = KK * 2 * qq / (qq + KK) := by
  field_simp
  ring

/-- Off resonance, w² times the sum of the free and bound electron terms, which is the ratio n_eff/n_e, equals (w² − (1 − gg)·w0²)/(w² − w0²). -/
theorem effective_density_ratio_with_bound_resonance (w w0 gg : ℝ) (hw : 0 < w) (hw0 : 0 < w0) (hgg : 0 < gg) (hne : w ^ 2 - w0 ^ 2 ≠ 0) :
    w ^ 2 * ((1 - gg) / w ^ 2 + gg / (w ^ 2 - w0 ^ 2)) = (w ^ 2 - (1 - gg) * w0 ^ 2) / (w ^ 2 - w0 ^ 2) := by
  field_simp
  ring

/-- The derivative of the ratio Λ_min/Λ₀ with respect to tt = w0²/w² is −gg/2 at tt = 0, the high-frequency limit. -/
theorem depth_floor_ratio_slope_at_high_frequency (gg : ℝ) (hgg : 0 < gg) (hne : 1 - (1 - gg) * 0 ≠ 0) :
    deriv (fun tt ↦ √((1 - tt) / (1 - (1 - gg) * tt))) 0 = (-gg) / 2 := by
  have hder : HasDerivAt (fun tt ↦ √((1 - tt) / (1 - (1 - gg) * tt))) _ 0 :=
    (((hasDerivAt_id' _).const_sub 1).fun_div (((hasDerivAt_id' _).const_mul (1 - gg)).const_sub 1) (by positivity)).sqrt (by positivity)
  rw [hder.deriv]
  simp
  ring

end GrazingIncidenceOnASolidBoundary
